import Mathlib

/-!
# Hole flux in the base and diffusion factors of the gain for a pnp AlGaAs/GaAs transistor

In a pnp transistor with an AlGaAs emitter and a GaAs base, holes cross the uniform neutral base in a steady state without recombination. W is the width of the neutral base, D the hole diffusion coefficient in it, and p0 and p2 are the hole densities at its emitter and collector edges. x is the distance from the emitter edge. In the two-bond model, a middle site at W/2 has the density (p0 + p2)/2, and the flux through a bond is D/(W/2) times the density drop along it.

Dp and Dn are the diffusion coefficients of holes and electrons, each taken as equal in emitter and base. The injection-limited current gain is proportional to Dp/Dn for the pnp transistor and to Dn/Dp for an npn transistor with the same widths, doping magnitudes, gaps and densities of states.
-/

open Real

namespace HoleFluxInTheBaseAnd

/-- With the mean of the two edge densities at the middle site, the hole flux through the first bond is D (p0 − p2)/W. -/
theorem two_bond_hole_flux (D W p0 p2 : ℝ) (hD : 0 < D) (hW : 0 < W) (hp0 : 0 < p0) (hp2 : 0 < p2) :
    D / (W / 2) * (p0 - (p0 + p2) / 2) = D * (p0 - p2) / W := by
  ring

/-- For the linear hole density p0 + (p2 − p0) x/W, the diffusion flux, −D times the derivative of the density with respect to x, is D (p0 − p2)/W. -/
theorem diffusion_flux_of_linear_hole_profile (D W p0 p2 x : ℝ) (hD : 0 < D) (hW : 0 < W) (hp0 : 0 < p0) (hp2 : 0 < p2) (hx : 0 < x) :
    (-D) * deriv (fun x ↦ p0 + (p2 - p0) * x / W) x = D * (p0 - p2) / W := by
  have hder : HasDerivAt (fun x ↦ p0 + (p2 - p0) * x / W) _ x :=
    (((hasDerivAt_id' _).const_mul (p2 - p0)).div_const W).const_add p0
  rw [hder.deriv]
  ring

/-- The diffusion factor Dp/Dn of the pnp gain, divided by the factor Dn/Dp of the npn gain, is (Dp/Dn)². -/
theorem pnp_to_npn_diffusion_factor_ratio (Dn Dp : ℝ) (hDn : 0 < Dn) (hDp : 0 < Dp) :
    Dp / Dn / (Dn / Dp) = (Dp / Dn) ^ 2 := by
  field_simp

end HoleFluxInTheBaseAnd
